import Mathlib

/-!
# Line weights and velocity–angular momentum correlation of a diatomic photofragment

A triatomic photodissociates into an atom and a diatomic (H₂O → H + OH), with no laboratory direction preferred. A weak, linearly polarized probe drives one dipole line j → j′ of the diatomic; P, Q, R mean j′ − j = −1, 0, +1. The symbol jj is j, the diatomic's total angular momentum in units of ħ. Mq is its projection M on the probe polarization or, for the correlation b, on the flight direction. TM is the alignment T(M) = [3M² − j(j+1)]/[2j(j+1)]; b is its population average along the flight direction.

Absorption rates are proportional to squared Clebsch–Gordan coefficients, taken as given: M²/[j(j+1)] for Q, [(j+1)² − M²]/[(j+1)(2j+1)] for R, and (j² − M²)/[j(2j+1)] for P. Over the sublevels, M² averages to j(j+1)/3. A sublevel's weight is its rate divided by the mean rate.
-/

open Real

namespace LineWeightsAndVelocityAngularMomentum

/-- For j > 0, the squared Clebsch–Gordan coefficient of the R line, with M² replaced by its sublevel mean j(j+1)/3, equals (2j+3)/[3(2j+1)]. -/
theorem r_line_mean_strength (jj : ℝ) (hjj : 0 < jj) :
    ((jj + 1) ^ 2 - jj * (jj + 1) / 3) / ((jj + 1) * (2 * jj + 1)) = (2 * jj + 3) / (3 * (2 * jj + 1)) := by
  field_simp
  ring

/-- For j > 0, the expression for the squared Clebsch–Gordan coefficient of the P line, with M² replaced by its sublevel mean j(j+1)/3, equals (2j−1)/[3(2j+1)]. -/
theorem p_line_mean_strength (jj : ℝ) (hjj : 0 < jj) :
    (jj ^ 2 - jj * (jj + 1) / 3) / (jj * (2 * jj + 1)) = (2 * jj - 1) / (3 * (2 * jj + 1)) := by
  field_simp
  ring

/-- For positive j and M, the Q-line weight 3M²/[j(j+1)] equals 1 + 2T(M). -/
theorem q_line_weight_in_terms_of_alignment (jj Mq TM : ℝ) (hjj : 0 < jj) (hMq : 0 < Mq)
    (eTM : TM = (3 * Mq ^ 2 - jj * (jj + 1)) / (2 * jj * (jj + 1))) :
    3 * Mq ^ 2 / (jj * (jj + 1)) = 1 + 2 * TM := by
  subst eTM
  field_simp
  ring

/-- For positive j and M, the R-line weight 3[(j+1)² − M²]/[(j+1)(2j+3)] equals 1 − [2j/(2j+3)]·T(M). -/
theorem r_line_weight_in_terms_of_alignment (jj Mq TM : ℝ) (hjj : 0 < jj) (hMq : 0 < Mq)
    (eTM : TM = (3 * Mq ^ 2 - jj * (jj + 1)) / (2 * jj * (jj + 1))) :
    3 * ((jj + 1) ^ 2 - Mq ^ 2) / ((jj + 1) * (2 * jj + 3)) = 1 - 2 * jj / (2 * jj + 3) * TM := by
  subst eTM
  field_simp
  ring

/-- For positive j and positive projection M on the flight direction, the alignment T(M) equals −1/2 plus 3M²/[2j(j+1)]. -/
theorem alignment_offset_from_minus_half (jj Mq TM : ℝ) (hjj : 0 < jj) (hMq : 0 < Mq)
    (eTM : TM = (3 * Mq ^ 2 - jj * (jj + 1)) / (2 * jj * (jj + 1))) :
    TM = (-1) / 2 + 3 * Mq ^ 2 / (2 * jj * (jj + 1)) := by
  subst eTM
  field_simp
  ring

/-- For j > 0, the alignment of a fragment with projection 1/2 on the flight direction equals −1/2 + 3/[8j(j+1)]. -/
theorem alignment_at_projection_one_half (jj : ℝ) (hjj : 0 < jj) :
    (3 * (1 / 2) ^ 2 - jj * (jj + 1)) / (2 * jj * (jj + 1)) = (-1) / 2 + 3 / (8 * jj * (jj + 1)) := by
  field_simp
  ring

end LineWeightsAndVelocityAngularMomentum
